import Mathlib

/-!
# Growth of a spherical void by vacancy diffusion

A spherical void in a crystal grows by absorbing vacancies. The vacancy concentration around it is taken as steady at each instant and has its equilibrium value at the void surface; capillarity is neglected. The void has radius q, r is the distance from its centre, and d is the vacancy diffusivity. In the first theorem the concentration is held fixed at distance l from the centre, and u is its excess there over the equilibrium value. For the growth law, the crystal is unbounded and the excess far from the void is constant: ra is the initial radius, t the time, and k the product of d, the atomic volume and this excess. Vacancies swept up by the moving surface are neglected. In the last theorem the undisturbed concentration varies linearly in space, and r − q³/r² is the radial factor of the resulting direction-dependent part of the field.
-/

open Real

namespace GrowthOfASphericalVoidBy

/-- The surface area of the void times the diffusivity times the slope of the 1/r part of the concentration at the surface equals 4π d u q l/(l − q). This is the inflow of vacancies into the void. -/
theorem vacancy_inflow_from_concentration_slope (q l d u : ℝ) (hq : 0 < q) (hl : 0 < l) (hd : 0 < d) (hu : 0 < u) (hne : (l - q) * q ≠ 0)
    (hne1 : l - q ≠ 0) :
    4 * π * q ^ 2 * d * deriv (fun r ↦ (-u) * q * l / ((l - q) * r)) q = 4 * π * d * u * q * l / (l - q) := by
  have hder : HasDerivAt (fun r ↦ (-u) * q * l / ((l - q) * r)) _ q :=
    (hasDerivAt_const _ ((-u) * q * l)).fun_div ((hasDerivAt_id' _).const_mul (l - q)) (by positivity)
  rw [hder.deriv]
  field_simp
  ring

/-- If the void radius follows √(ra² + 2kt), then the radius times its growth rate equals k. -/
theorem parabolic_radius_satisfies_growth_law (ra k t : ℝ) (hra : 0 < ra) (hk : 0 < k) (ht : 0 < t) :
    √(ra ^ 2 + 2 * k * t) * deriv (fun t ↦ √(ra ^ 2 + 2 * k * t)) t = k := by
  have hder : HasDerivAt (fun t ↦ √(ra ^ 2 + 2 * k * t)) _ t :=
    (((hasDerivAt_id' _).const_mul (2 * k)).const_add (ra ^ 2)).sqrt (by positivity)
  rw [hder.deriv]
  field_simp

/-- The radial factor r − q³/r² of the field in a linearly varying concentration has slope 3 with respect to r at the void surface. -/
theorem radial_factor_slope_at_void_surface (q : ℝ) (hq : 0 < q) :
    deriv (fun r ↦ r - q ^ 3 / r ^ 2) q = 3 := by
  have hder : HasDerivAt (fun r ↦ r - q ^ 3 / r ^ 2) _ q :=
    (hasDerivAt_id' _).fun_sub ((hasDerivAt_const _ (q ^ 3)).fun_div ((hasDerivAt_id' _).fun_pow 2) (by positivity))
  rw [hder.deriv]
  field_simp
  ring

end GrowthOfASphericalVoidBy
